import Mathlib

/-!
# Injection dependence of the carrier lifetime for one deep level in p-type silicon

One deep level of density N carries all recombination in non-degenerate p-type silicon with equilibrium hole density p₀. Its electron and hole capture coefficients cₙ, cₚ and emission densities n₁, p₁ are injection-independent. Injection is steady and uniform, with equal excess density Δ of electrons and holes.

Here r=cₙ/cₚ, a=n₁/p₀, b=p₁/p₀ and x=Δ/p₀. The lifetime τ is Δ over the net recombination rate per volume. The scaled lifetime is theta=τcₙN; ideal is its value without emission (a=b=0), with plateaus 1 (x→0) and 1+r (x→∞). Further, rho is the ratio of high-injection to low-injection lifetime, tol a fractional deviation from a plateau, and s a factor scaling both a and b. The probability that the level holds its electron is occ, equal to b/(1+b) in equilibrium. The formulas for theta, rho and occ, from balancing net electron and hole capture, are taken as given.
-/

open Real

namespace InjectionDependenceOfTheCarrierLifetime

/-- The expression (1 + b + x + r(ab + a + x))/(1 + ab + x) for the scaled lifetime equals the form ((1 + b)(1 + ra) + (1 + r)x)/(1 + ab + x). -/
theorem scaled_lifetime_factored_form (x r a b theta : ℝ) (hx : 0 < x) (hr : 0 < r) (ha : 0 < a) (hb : 0 < b)
    (etheta : theta = ((1 + b) * (1 + r * a) + (1 + r) * x) / (1 + a * b + x)) :
    (1 + b + x + r * (a * b + a + x)) / (1 + a * b + x) = theta := by
  subst etheta
  ring

/-- For a = b = 0 the scaled lifetime reduces to 1 + rx/(1 + x). -/
theorem scaled_lifetime_without_emission (x r ideal : ℝ) (hx : 0 < x) (hr : 0 < r) (hne : 1 + 0 * 0 + x ≠ 0)
    (eideal : ideal = 1 + r * x / (1 + x)) :
    ((1 + 0) * (1 + r * 0) + (1 + r) * x) / (1 + 0 * 0 + x) = ideal := by
  subst eideal
  field_simp
  ring

/-- Without emission, the derivative of the scaled lifetime with respect to the injection x at x = 0 is the capture ratio r. -/
theorem initial_slope_of_lifetime_is_capture_ratio (r : ℝ) (hr : 0 < r) :
    deriv (fun x ↦ 1 + r * x / (1 + x)) 0 = r := by
  have hder : HasDerivAt (fun x ↦ 1 + r * x / (1 + x)) _ 0 :=
    (((hasDerivAt_id' _).const_mul r).fun_div ((hasDerivAt_id' _).const_add 1) (by positivity)).const_add 1
  rw [hder.deriv]
  ring

/-- For r ≠ 1, the emission-free expression for the scaled lifetime takes the value 2, twice its low plateau, at x = 1/(r − 1). -/
theorem lifetime_twice_low_plateau (r : ℝ) (hr : 0 < r) (hne : 1 + 1 / (r - 1) ≠ 0) (hne1 : r - 1 ≠ 0) :
    1 + r * (1 / (r - 1)) / (1 + 1 / (r - 1)) = 2 := by
  grind

/-- At x = 1, where the excess density equals p₀, the emission-free scaled lifetime is the arithmetic mean of its plateaus 1 and 1 + r. -/
theorem lifetime_is_mean_of_plateaus_at_unit_injection (r : ℝ) (hr : 0 < r) :
    1 + r * 1 / (1 + 1) = (1 + (1 + r)) / 2 := by
  ring

/-- For tol ≠ r, the emission-free expression for the scaled lifetime equals 1 + tol at x = tol/(r − tol), exceeding the low plateau by the fraction tol. -/
theorem lifetime_exceeds_low_plateau_by_tolerance (r tol : ℝ) (hr : 0 < r) (htol : 0 < tol) (hne : 1 + tol / (r - tol) ≠ 0)
    (hne1 : r - tol ≠ 0) :
    1 + r * (tol / (r - tol)) / (1 + tol / (r - tol)) = 1 + tol := by
  grind

/-- At x = r/((1 + r)·tol) − 1, the emission-free expression for the scaled lifetime falls short of the high plateau 1 + r by the fraction tol. -/
theorem lifetime_below_high_plateau_by_tolerance (r tol : ℝ) (hr : 0 < r) (htol : 0 < tol) (hne : 1 + (r / ((1 + r) * tol) - 1) ≠ 0) :
    1 - (1 + r * (r / ((1 + r) * tol) - 1) / (1 + (r / ((1 + r) * tol) - 1))) / (1 + r) = tol := by
  grind

/-- With a and b replaced by sa and sb, the lifetime ratio divided by 1 + r has derivative −(b + ra) with respect to s at s = 0. -/
theorem first_order_emission_correction_to_lifetime_ratio (r a b : ℝ) (hr : 0 < r) (ha : 0 < a) (hb : 0 < b)
    (hne : (1 + 0 * b) * (1 + 0 * r * a) ≠ 0) :
    deriv (fun s ↦ (1 + s ^ 2 * a * b) / ((1 + s * b) * (1 + s * r * a))) 0 = -(b + r * a) := by
  have hder : HasDerivAt (fun s ↦ (1 + s ^ 2 * a * b) / ((1 + s * b) * (1 + s * r * a))) _ 0 :=
    (((((hasDerivAt_id' _).fun_pow 2).mul_const a).mul_const b).const_add 1).fun_div ((((hasDerivAt_id' _).mul_const b).const_add 1).fun_mul ((((hasDerivAt_id' _).mul_const r).mul_const a).const_add 1)) (by positivity)
  rw [hder.deriv]
  ring

/-- The lifetime ratio rho = (1 + r)(1 + ab)/((1 + b)(1 + ra)) satisfies rho − 1 = (r − b)(1 − a)/((1 + b)(1 + ra)). -/
theorem lifetime_ratio_minus_one_factored (r a b rho : ℝ) (hr : 0 < r) (ha : 0 < a) (hb : 0 < b)
    (erho : rho = (1 + r) * (1 + a * b) / ((1 + b) * (1 + r * a))) :
    rho - 1 = (r - b) * (1 - a) / ((1 + b) * (1 + r * a)) := by
  subst erho
  field_simp
  ring

/-- The steady-state electron occupancy of the level minus its equilibrium value b/(1 + b) equals x(r − b)/((1 + b)((1 + b)(1 + ra) + (1 + r)x)). -/
theorem occupancy_shift_from_equilibrium (x r a b occ : ℝ) (hx : 0 < x) (hr : 0 < r) (ha : 0 < a) (hb : 0 < b)
    (eocc : occ = (r * (a * b + x) + b) / (r * (a * b + x + a) + 1 + x + b)) :
    occ - b / (1 + b) = x * (r - b) / ((1 + b) * ((1 + b) * (1 + r * a) + (1 + r) * x)) := by
  subst eocc
  field_simp
  ring

end InjectionDependenceOfTheCarrierLifetime
